import Mathlib

/-!
# Photon detection efficiency of a thin-junction avalanche diode with a p-type surface

Light enters a silicon single-photon avalanche diode through its p-type surface with probability T and is absorbed with uniform coefficient a, each absorbed photon making one electron-hole pair. Depth is x; the multiplication layer is a plane at xm. All electrons born between x1 and xm, and all holes born between xm and x2, reach it and trigger avalanches with probabilities Pe and Ph; no others do. For steady incident photon flux Phi and pure diffusion with coefficient D, the electron and hole densities are taken as

n(x) = (T·Phi/D)[(xm − x)exp(−a·x1) − (exp(−a·x) − exp(−a·xm))/a],
p(x) = (T·Phi/D)[(exp(−a·xm) − exp(−a·x))/a − (x − xm)exp(−a·x2)].

Particle fluxes count positive towards larger x. The photon detection efficiency is pdes; swaps is that of the diode with doping types exchanged, keeping depths, T and each carrier's trigger probability.
-/

open Real

namespace PhotonDetectionEfficiencyOfAThin

/-- The probability S(x) = exp(−a·x) that a photon which has entered the silicon is still unabsorbed at depth x satisfies dS/dx = −a·S. -/
theorem survival_probability_satisfies_absorption_law (x a : ℝ) (hx : 0 < x) (ha : 0 < a) :
    deriv (fun x ↦ exp ((-a) * x)) x = (-a) * exp ((-a) * x) := by
  have hder : HasDerivAt (fun x ↦ exp ((-a) * x)) _ x :=
    ((hasDerivAt_id' _).const_mul (-a)).exp
  rw [hder.deriv]
  ring

/-- The electron density n is zero at the multiplication layer, x = xm. -/
theorem electron_density_vanishes_at_layer (a x1 xm T D Phi : ℝ) (ha : 0 < a) (hx1 : 0 < x1) (hxm : 0 < xm) (hT : 0 < T)
    (hD : 0 < D) (hPhi : 0 < Phi) :
    T * Phi / D * ((xm - xm) * exp ((-a) * x1) - (exp ((-a) * xm) - exp ((-a) * xm)) / a) = 0 := by
  ring

/-- The hole density p is zero at the multiplication layer, x = xm. -/
theorem hole_density_vanishes_at_layer (a xm x2 T D Phi : ℝ) (ha : 0 < a) (hxm : 0 < xm) (hx2 : 0 < x2) (hT : 0 < T)
    (hD : 0 < D) (hPhi : 0 < Phi) :
    T * Phi / D * ((exp ((-a) * xm) - exp ((-a) * xm)) / a - (xm - xm) * exp ((-a) * x2)) = 0 := by
  ring

/-- The electron diffusion flux −D·dn/dx is zero at x1, the outer boundary of the electron collection zone. -/
theorem electron_flux_vanishes_at_outer_boundary (a x1 xm T D Phi : ℝ) (ha : 0 < a) (hx1 : 0 < x1) (hxm : 0 < xm) (hT : 0 < T)
    (hD : 0 < D) (hPhi : 0 < Phi) :
    (-D) * deriv (fun x ↦ T * Phi / D * ((xm - x) * exp ((-a) * x1) - (exp ((-a) * x) - exp ((-a) * xm)) / a)) x1 = 0 := by
  have hder : HasDerivAt (fun x ↦ T * Phi / D * ((xm - x) * exp ((-a) * x1) - (exp ((-a) * x) - exp ((-a) * xm)) / a)) _ x1 :=
    ((((hasDerivAt_id' _).const_sub xm).mul_const (exp ((-a) * x1))).fun_sub ((((hasDerivAt_id' _).const_mul (-a)).exp.sub_const (exp ((-a) * xm))).div_const a)).const_mul (T * Phi / D)
  rw [hder.deriv]
  field_simp
  ring

/-- The hole diffusion flux −D·dp/dx is zero at x2, the outer boundary of the hole collection zone. -/
theorem hole_flux_vanishes_at_outer_boundary (a xm x2 T D Phi : ℝ) (ha : 0 < a) (hxm : 0 < xm) (hx2 : 0 < x2) (hT : 0 < T)
    (hD : 0 < D) (hPhi : 0 < Phi) :
    (-D) * deriv (fun x ↦ T * Phi / D * ((exp ((-a) * xm) - exp ((-a) * x)) / a - (x - xm) * exp ((-a) * x2))) x2 = 0 := by
  have hder : HasDerivAt (fun x ↦ T * Phi / D * ((exp ((-a) * xm) - exp ((-a) * x)) / a - (x - xm) * exp ((-a) * x2))) _ x2 :=
    (((((hasDerivAt_id' _).const_mul (-a)).exp.const_sub (exp ((-a) * xm))).div_const a).fun_sub (((hasDerivAt_id' _).sub_const xm).mul_const (exp ((-a) * x2)))).const_mul (T * Phi / D)
  rw [hder.deriv]
  field_simp
  ring

/-- At the multiplication layer the electron diffusion flux −D·dn/dx equals T·Phi·[exp(−a·x1) − exp(−a·xm)], independent of D. -/
theorem electron_flux_at_layer (a x1 xm T D Phi : ℝ) (ha : 0 < a) (hx1 : 0 < x1) (hxm : 0 < xm) (hT : 0 < T)
    (hD : 0 < D) (hPhi : 0 < Phi) :
    (-D) * deriv (fun x ↦ T * Phi / D * ((xm - x) * exp ((-a) * x1) - (exp ((-a) * x) - exp ((-a) * xm)) / a)) xm = T * Phi * (exp ((-a) * x1) - exp ((-a) * xm)) := by
  have hder : HasDerivAt (fun x ↦ T * Phi / D * ((xm - x) * exp ((-a) * x1) - (exp ((-a) * x) - exp ((-a) * xm)) / a)) _ xm :=
    ((((hasDerivAt_id' _).const_sub xm).mul_const (exp ((-a) * x1))).fun_sub ((((hasDerivAt_id' _).const_mul (-a)).exp.sub_const (exp ((-a) * xm))).div_const a)).const_mul (T * Phi / D)
  rw [hder.deriv]
  field_simp
  ring

/-- At the multiplication layer the hole diffusion flux −D·dp/dx, counted positive towards larger depth, equals T·Phi·[exp(−a·x2) − exp(−a·xm)], independent of D. -/
theorem hole_flux_at_layer (a xm x2 T D Phi : ℝ) (ha : 0 < a) (hxm : 0 < xm) (hx2 : 0 < x2) (hT : 0 < T)
    (hD : 0 < D) (hPhi : 0 < Phi) :
    (-D) * deriv (fun x ↦ T * Phi / D * ((exp ((-a) * xm) - exp ((-a) * x)) / a - (x - xm) * exp ((-a) * x2))) xm = T * Phi * (exp ((-a) * x2) - exp ((-a) * xm)) := by
  have hder : HasDerivAt (fun x ↦ T * Phi / D * ((exp ((-a) * xm) - exp ((-a) * x)) / a - (x - xm) * exp ((-a) * x2))) _ xm :=
    (((((hasDerivAt_id' _).const_mul (-a)).exp.const_sub (exp ((-a) * xm))).div_const a).fun_sub (((hasDerivAt_id' _).sub_const xm).mul_const (exp ((-a) * x2)))).const_mul (T * Phi / D)
  rw [hder.deriv]
  field_simp
  ring

/-- Pe times the electron flux at the layer minus Ph times the signed hole flux there, divided by the incident photon flux, equals the detection efficiency T·{Pe·[exp(−a·x1) − exp(−a·xm)] + Ph·[exp(−a·xm) − exp(−a·x2)]}. -/
theorem weighted_diffusion_fluxes_give_detection_efficiency (a x1 xm x2 T Pe Ph D Phi pdes : ℝ) (ha : 0 < a) (hx1 : 0 < x1) (hxm : 0 < xm)
    (hx2 : 0 < x2) (hT : 0 < T) (hPe : 0 < Pe) (hPh : 0 < Ph) (hD : 0 < D) (hPhi : 0 < Phi)
    (epdes : pdes = T * (Pe * (exp ((-a) * x1) - exp ((-a) * xm)) + Ph * (exp ((-a) * xm) - exp ((-a) * x2)))) :
    (Pe * ((-D) * deriv (fun x ↦ T * Phi / D * ((xm - x) * exp ((-a) * x1) - (exp ((-a) * x) - exp ((-a) * xm)) / a)) xm) - Ph * ((-D) * deriv (fun x ↦ T * Phi / D * ((exp ((-a) * xm) - exp ((-a) * x)) / a - (x - xm) * exp ((-a) * x2))) xm)) / Phi = pdes := by
  subst epdes
  have hder1 : HasDerivAt (fun x ↦ T * Phi / D * ((xm - x) * exp ((-a) * x1) - (exp ((-a) * x) - exp ((-a) * xm)) / a)) _ xm :=
    ((((hasDerivAt_id' _).const_sub xm).mul_const (exp ((-a) * x1))).fun_sub ((((hasDerivAt_id' _).const_mul (-a)).exp.sub_const (exp ((-a) * xm))).div_const a)).const_mul (T * Phi / D)
  have hder2 : HasDerivAt (fun x ↦ T * Phi / D * ((exp ((-a) * xm) - exp ((-a) * x)) / a - (x - xm) * exp ((-a) * x2))) _ xm :=
    (((((hasDerivAt_id' _).const_mul (-a)).exp.const_sub (exp ((-a) * xm))).div_const a).fun_sub (((hasDerivAt_id' _).sub_const xm).mul_const (exp ((-a) * x2)))).const_mul (T * Phi / D)
  rw [hder1.deriv, hder2.deriv]
  field_simp
  ring

/-- The detection efficiency with a p-type surface minus that with the doping types exchanged, where Pe and Ph change places, equals T·(Pe − Ph)·[exp(−a·x1) − 2·exp(−a·xm) + exp(−a·x2)]. -/
theorem efficiency_difference_under_doping_exchange (a x1 xm x2 T Pe Ph pdes swaps : ℝ) (ha : 0 < a) (hx1 : 0 < x1) (hxm : 0 < xm)
    (hx2 : 0 < x2) (hT : 0 < T) (hPe : 0 < Pe) (hPh : 0 < Ph)
    (epdes : pdes = T * (Pe * (exp ((-a) * x1) - exp ((-a) * xm)) + Ph * (exp ((-a) * xm) - exp ((-a) * x2))))
    (eswaps : swaps = T * (Ph * (exp ((-a) * x1) - exp ((-a) * xm)) + Pe * (exp ((-a) * xm) - exp ((-a) * x2)))) :
    pdes - swaps = T * (Pe - Ph) * (exp ((-a) * x1) - 2 * exp ((-a) * xm) + exp ((-a) * x2)) := by
  subst eswaps epdes
  ring

end PhotonDetectionEfficiencyOfAThin
